import Mathlib

/-!
# Slow neutron in a medium: energy shift from the scattering length and amplitudes at the surface

A slow nonrelativistic particle, such as a neutron, scatters from a short-range, real, spin-independent potential with scattering length aa. The reduced mass is mur, and hb is ħ. If the relative motion is confined to a hard sphere of radius L, much larger than the range and |aa|, the lowest positive level is π²ħ²/(2·mur·(L − x)²), where x is the scattering length taken as a variable.

The particle also falls normally from vacuum, with wave number kk, on a half-space of identical bound scatterers with number density n and bound scattering length b. In the mean-field approximation its wave number inside, pp, here real and positive, obeys (kk² − pp²)/2 = 2πnb. Cancellation of the incident wave inside requires the transmission amplitude t = kk(kk − pp)/(2πnb). The reflection amplitude is A = (kk − pp)/(kk + pp).
-/

open Real

namespace SlowNeutronInAMediumEnergy

/-- The shift of the level π²ħ²/(2·mur·(L − x)²) to first order in the scattering length, that is, aa times its derivative with respect to x at x = 0, equals π²ħ²·aa/(mur·L³). -/
theorem first_order_level_shift_in_hard_sphere (L aa hb mur : ℝ) (hL : 0 < L) (haa : 0 < aa) (hhb : 0 < hb) (hmur : 0 < mur)
    (hne : 2 * mur * (L - 0) ^ 2 ≠ 0) :
    aa * deriv (fun x ↦ π ^ 2 * hb ^ 2 / (2 * mur * (L - x) ^ 2)) 0 = π ^ 2 * hb ^ 2 * aa / (mur * L ^ 3) := by
  have hder : HasDerivAt (fun x ↦ π ^ 2 * hb ^ 2 / (2 * mur * (L - x) ^ 2)) _ 0 :=
    (hasDerivAt_const _ (π ^ 2 * hb ^ 2)).fun_div ((((hasDerivAt_id' _).const_sub L).fun_pow 2).const_mul (2 * mur)) (by positivity)
  rw [hder.deriv]
  grind

/-- With 2πnb written as (kk² − pp²)/2 and assumed nonzero, the transmission amplitude kk(kk − pp)/(2πnb) equals 2kk/(kk + pp). -/
theorem transmission_amplitude_in_terms_of_wave_numbers (kk pp : ℝ) (hkk : 0 < kk) (hpp : 0 < pp) (hne : (kk ^ 2 - pp ^ 2) / 2 ≠ 0) :
    kk * (kk - pp) / ((kk ^ 2 - pp ^ 2) / 2) = 2 * kk / (kk + pp) := by
  grind

/-- The amplitudes A = (kk − pp)/(kk + pp) and t = 2kk/(kk + pp) satisfy 1 + A = t, the condition that the wave is continuous at a potential step. -/
theorem amplitudes_satisfy_wave_continuity (kk pp : ℝ) (hkk : 0 < kk) (hpp : 0 < pp) :
    1 + (kk - pp) / (kk + pp) = 2 * kk / (kk + pp) := by
  field_simp
  ring

/-- The amplitudes A = (kk − pp)/(kk + pp) and t = 2kk/(kk + pp) satisfy kk(1 − A) = pp·t, the condition that the slope of the wave is continuous at a potential step. -/
theorem amplitudes_satisfy_slope_continuity (kk pp : ℝ) (hkk : 0 < kk) (hpp : 0 < pp) :
    kk * (1 - (kk - pp) / (kk + pp)) = pp * 2 * kk / (kk + pp) := by
  field_simp
  ring

end SlowNeutronInAMediumEnergy
